import Mathlib

/-!
# Stark crossings and field ionisation of Rydberg levels

A Rydberg electron moves in the potential −1/r + Fz (atomic units, fixed nucleus, field F). A core with small quantum defect d shifts the zero-field level n to −1/[2(n − d)²]. To first order in F, the extreme blue (rising) and red (falling) parabolic states of manifold n have Stark shifts ±(3/2)n(n − 1 − |m|)F. Blue of n crosses red of n + 1. Ionisation is assumed at the saddle energy −2√F. The red level of a large manifold N, taken as −1/(2N²) − (3/2)N²F, reaches it when 1 + 3N⁴F = 4√(N⁴F).

The symbol x is the principal quantum number n in the first two theorems, the field F in the third, and the scaled field N⁴F in the fourth. The symbol mm is |m|, the magnitude of the magnetic quantum number, and y is the distance r from the nucleus.
-/

open Real

namespace StarkCrossingsAndFieldIonisationOf

/-- For principal quantum number x > 0, the derivative of the energy −1/[2(x − d)²] with respect to the quantum defect d, at d = 0, is −1/x³. -/
theorem energy_derivative_at_zero_quantum_defect (x : ℝ) (hx : 0 < x) (hne : 2 * (x - 0) ^ 2 ≠ 0) :
    deriv (fun d ↦ (-1) / (2 * (x - d) ^ 2)) 0 = (-1) / x ^ 3 := by
  have hder : HasDerivAt (fun d ↦ (-1) / (2 * (x - d) ^ 2)) _ 0 :=
    (hasDerivAt_const _ (-1)).fun_div ((((hasDerivAt_id' _).const_sub x).fun_pow 2).const_mul 2) (by positivity)
  rw [hder.deriv]
  grind

/-- For x > 0 and mm > 0, the Stark slope (3/2)x(x − 1 − mm) of the blue state of manifold x minus the slope −(3/2)(x + 1)(x − mm) of the red state of manifold x + 1 equals 3x² − (3/2)mm(2x + 1). -/
theorem blue_red_stark_slope_difference (x mm : ℝ) (hx : 0 < x) (hmm : 0 < mm) :
    3 / 2 * x * (x - 1 - mm) + 3 / 2 * (x + 1) * (x - mm) = 3 * x ^ 2 - 3 / 2 * mm * (2 * x + 1) := by
  ring

/-- For a field x > 0, the derivative of the Coulomb potential −1/y with respect to the distance y equals x at y = 1/√x. -/
theorem coulomb_slope_equals_field_at_saddle_distance (x : ℝ) (hx : 0 < x) :
    deriv (fun y ↦ (-1) / y) (1 / √x) = x := by
  have hder : HasDerivAt (fun y ↦ (-1) / y) _ (1 / √x) :=
    (hasDerivAt_const _ (-1)).fun_div (hasDerivAt_id' _) (by positivity)
  rw [hder.deriv]
  grind

/-- For a scaled field x > 0, the difference 1 + 3x − 4√x between the two sides of the red level's ionisation condition factorises as (3√x − 1)(√x − 1). -/
theorem red_level_ionisation_condition_factorises (x : ℝ) (hx : 0 < x) :
    1 + 3 * x - 4 * √x = (3 * √x - 1) * (√x - 1) := by
  grind

end StarkCrossingsAndFieldIonisationOf
